import Mathlib

/-!
# Atomic conductances and effective charges from electromigration in a two-branch loop

Two copper branches, uncapped (1) and cobalt-capped (2), join the same two nodes. Atomic transport is one-dimensional and linear in the electric and stress forces, with uniform temperature T and atomic volume Ω. Atoms pass between branches but cannot leave; stress is continuous at the nodes.

g1, g2 are the atomic conductances AD/(ΩkTL) (cross-section A, diffusivity D, length L, Boltzmann's constant k). z1, z2 are the negatives of the effective charge numbers; u is elementary charge times voltage.

These model results are taken as given. Starting from uniform stress, the initial atomic currents are P₁ = g1·z1·u and P₂ = g2·z2·u. The steady circulation, positive along the electron flow in branch 1, is N = u(z1−z2)/(1/g1+1/g2). The steady tensile stress difference S, cathode minus anode, obeys ΩS = u·Z̄, where Z̄ = (g1·z1+g2·z2)/(g1+g2).

In the last theorem, a, b, nn, y denote P₁, P₂, N, Z̄.
-/

open Real

namespace AtomicConductancesAndEffectiveChargesFrom

/-- For positive g1, g2, z1, z2 and u, the model expressions for the initial current P₁, the circulation N and the stress difference S satisfy (P₁ − N)/(ΩS) = g1, the atomic conductance of the uncapped branch. -/
theorem uncapped_conductance_from_currents_and_stress (g1 g2 z1 z2 u : ℝ) (hg1 : 0 < g1) (hg2 : 0 < g2) (hz1 : 0 < z1) (hz2 : 0 < z2)
    (hu : 0 < u) :
    (g1 * z1 * u - u * (z1 - z2) / (1 / g1 + 1 / g2)) / (u * (g1 * z1 + g2 * z2) / (g1 + g2)) = g1 := by
  field_simp
  ring

/-- For positive g1, g2, z1, z2 and u, the model expressions for the initial current P₂, the circulation N and the stress difference S satisfy (P₂ + N)/(ΩS) = g2, the atomic conductance of the capped branch. -/
theorem capped_conductance_from_currents_and_stress (g1 g2 z1 z2 u : ℝ) (hg1 : 0 < g1) (hg2 : 0 < g2) (hz1 : 0 < z1) (hz2 : 0 < z2)
    (hu : 0 < u) :
    (g2 * z2 * u + u * (z1 - z2) / (1 / g1 + 1 / g2)) / (u * (g1 * z1 + g2 * z2) / (g1 + g2)) = g2 := by
  field_simp
  ring

/-- For positive P₁, P₂, N and Z̄ with N ≠ P₁, the difference between the inferred charges Z̄P₁/(P₁ − N) of the uncapped branch and Z̄P₂/(P₂ + N) of the capped branch equals Z̄N(P₁ + P₂)/((P₁ − N)(P₂ + N)). -/
theorem inferred_charge_difference_from_circulation (b nn y a : ℝ) (hb : 0 < b) (hnn : 0 < nn) (hy : 0 < y) (ha : 0 < a) (hne : a - nn ≠ 0)
    (hne1 : (a - nn) * (b + nn) ≠ 0) :
    y * a / (a - nn) - y * b / (b + nn) = y * nn * (a + b) / ((a - nn) * (b + nn)) := by
  field_simp
  ring

end AtomicConductancesAndEffectiveChargesFrom
